import Mathlib

/-!
# Wolfe conditions on a parabola and the gradient of a Morse bond

A geometry optimiser moves downhill along a line by a dimensionless step t > 0, with energy φ(t). The Wolfe conditions, with constants u1 and u2, are sufficient decrease, φ(t) ≤ φ(0) + u1·t·φ′(0), and the curvature condition, φ′(t) ≥ u2·φ′(0). The strong form replaces the latter by |φ′(t)| ≤ u2·|φ′(0)|. Primes denote derivatives with respect to t.

The first three theorems take a parabola, φ(t) − φ(0) = −ms·t + kap·t²/2. Here ms = −φ′(0) is the magnitude of the initial slope and kap = φ″ is the constant curvature. Both are positive energies, and the minimiser is t = ms/kap.

The last theorem models a bond, such as that of LiH, by the Morse energy Ds·(1 − exp(−bs·(rr − rs)))², with well depth Ds, inverse-length range parameter bs, bond length rr and equilibrium bond length rs, all positive.
-/

open Real

namespace WolfeConditionsOnAParabolaAnd

/-- On the parabola, the energy minus its sufficient-decrease limit, φ(t) − φ(0) − u1·t·φ′(0), equals kap·t/2 times the difference between the step t and 2(1 − u1)·ms/kap. -/
theorem parabola_energy_minus_sufficient_decrease_limit (ms kap t u1 : ℝ) (hms : 0 < ms) (hkap : 0 < kap) (ht : 0 < t) (hu1 : 0 < u1) :
    (-ms) * t + kap * t ^ 2 / 2 + u1 * ms * t = kap * t / 2 * (t - 2 * (1 - u1) * ms / kap) := by
  field_simp
  ring

/-- On the parabola, the slope φ′(t) minus the lower limit −u2·ms set by the curvature condition equals kap times the difference between the step t and (1 − u2)·ms/kap. -/
theorem parabola_slope_minus_curvature_condition_limit (ms kap t u2 : ℝ) (hms : 0 < ms) (hkap : 0 < kap) (ht : 0 < t) (hu2 : 0 < u2) :
    deriv (fun t ↦ (-ms) * t + kap * t ^ 2 / 2) t + u2 * ms = kap * (t - (1 - u2) * ms / kap) := by
  have hder : HasDerivAt (fun t ↦ (-ms) * t + kap * t ^ 2 / 2) _ t :=
    ((hasDerivAt_id' _).const_mul (-ms)).fun_add ((((hasDerivAt_id' _).fun_pow 2).const_mul kap).div_const 2)
  rw [hder.deriv]
  field_simp
  ring

/-- On the parabola, the slope φ′(t) minus the upper limit u2·ms set by the strong Wolfe condition equals kap times the difference between the step t and (1 + u2)·ms/kap. -/
theorem parabola_slope_minus_strong_wolfe_upper_limit (ms kap t u2 : ℝ) (hms : 0 < ms) (hkap : 0 < kap) (ht : 0 < t) (hu2 : 0 < u2) :
    deriv (fun t ↦ (-ms) * t + kap * t ^ 2 / 2) t - u2 * ms = kap * (t - (1 + u2) * ms / kap) := by
  have hder : HasDerivAt (fun t ↦ (-ms) * t + kap * t ^ 2 / 2) _ t :=
    ((hasDerivAt_id' _).const_mul (-ms)).fun_add ((((hasDerivAt_id' _).fun_pow 2).const_mul kap).div_const 2)
  rw [hder.deriv]
  field_simp
  ring

/-- The derivative of the Morse energy with respect to the bond length rr is 2·Ds·bs·x·(1 − x), where x = exp(−bs·(rr − rs)). -/
theorem morse_energy_gradient (Ds bs rs rr : ℝ) (hDs : 0 < Ds) (hbs : 0 < bs) (hrs : 0 < rs) (hrr : 0 < rr) :
    deriv (fun rr ↦ Ds * (1 - exp ((-bs) * (rr - rs))) ^ 2) rr = 2 * Ds * bs * exp ((-bs) * (rr - rs)) * (1 - exp ((-bs) * (rr - rs))) := by
  have hder : HasDerivAt (fun rr ↦ Ds * (1 - exp ((-bs) * (rr - rs))) ^ 2) _ rr :=
    (((((hasDerivAt_id' _).sub_const rs).const_mul (-bs)).exp.const_sub 1).fun_pow 2).const_mul Ds
  rw [hder.deriv]
  ring

end WolfeConditionsOnAParabolaAnd
